import Mathlib

/-!
# Energy cycle for removing carbon from a graphite edge as CO

Carbon leaves a kink on a graphite edge at 0 K. Relative to free atoms, a crystal of N atoms has energy −N·Ec+G, where Ec is the cohesive energy per atom. G collects surface, step and kink terms, taken as unchanged after losing r atoms (one kink repeat).

M is the departing atom (C), carrying n atoms X (O; n=1 for CO). The total energies are uS (edge after M leaves), uSM (edge with bare M), uSMX (edge with MXₙ), uM and uX (free atoms), uMX (free MXₙ) and uXX (free X₂). They define the bare removal energy E₀=uS+uM−uSM, the mean binding energy of X, E_X=(uSM+n·uX−uSMX)/n, and the atomisation energies D_at=uM+n·uX−uMX and D₂=2·uX−uXX.

In a three-orbital model S–M–X, with S the edge, the S–M coupling is −p and the M–X coupling is −q, with p,q>0.
-/

open Real

namespace EnergyCycleForRemovingCarbonFrom

/-- With G the same before and after, the energy to remove r atoms from the crystal, divided by r, equals the cohesive energy Ec. -/
theorem mean_kink_removal_energy_eq_cohesive_energy (G N r Ec : ℝ) (hN : 0 < N) (hr : 0 < r) (hEc : 0 < Ec) :
    ((-(N - r)) * Ec + G - ((-N) * Ec + G)) / r = Ec := by
  field_simp
  ring

/-- The energy to remove MXₙ from the edge, uS + uMX − uSMX, equals E₀ + n·E_X − D_at. -/
theorem desorption_energy_from_cycle (uS uM uX uSM uMX uSMX n : ℝ) (hn : 0 < n) :
    uS + uM - uSM + (uSM + n * uX - uSMX) - (uM + n * uX - uMX) = uS + uMX - uSMX := by
  ring

/-- For the coupling magnitudes p and q, the square of their sum minus the sum of their squares equals 2pq. -/
theorem squared_coupling_sum_minus_sum_of_squares (p q : ℝ) (hp : 0 < p) (hq : 0 < q) :
    (p + q) ^ 2 - (p ^ 2 + q ^ 2) = 2 * p * q := by
  ring

/-- For n = 1, the energy of the overall reaction SM + ½X₂ → S + MX (oxidation by O₂ followed by removal of CO) equals E₀ + D₂/2 − D_at. -/
theorem total_energy_of_oxidation_and_removal (uS uM uX uSM uMX uXX : ℝ) :
    uS + uM - uSM + (2 * uX - uXX) / 2 - (uM + uX - uMX) = uS + uMX - uSM - uXX / 2 := by
  ring

end EnergyCycleForRemovingCarbonFrom
